import Mathlib

/-!
# Solidus and liquidus of a binary alloy with one level per atom and phase

A crystal of A containing some B coexists with a liquid of A and B at temperature T; both phases mix ideally. Each atom has one energy level per phase. For A it is 0 in the crystal (1 state) and e1 in the liquid (g1 states); for B it is ww in the crystal (1 state) and 0 in the liquid (h1 states). With be = 1/(k_B T), KAs is the crystal-to-liquid ratio of the mole fractions of A, KBs that of B, and xLs is the mole fraction of B in the liquid.

The theorems in y, G and H belong to the case ww = e1, where y = exp(e1·be), and G and H are the liquid state counts of A and B (g1 and h1). The mole fraction of B is then (y − G)/(H y² − G) in the crystal (solidus) and H y (y − G)/(H y² − G) in the liquid (liquidus).
-/

open Real

namespace SolidusAndLiquidusOfABinary

/-- If the liquid has the B fraction (KAs − 1)/(KAs − KBs) and the crystal has KBs times that fraction, then the A fraction in the crystal is KAs times the A fraction in the liquid. -/
theorem liquid_fraction_satisfies_solvent_equilibrium (be e1 ww g1 h1 KAs KBs xLs : ℝ) (hbe : 0 < be) (he1 : 0 < e1) (hww : 0 < ww)
    (hg1 : 0 < g1) (hh1 : 0 < h1) (hne : KAs - KBs ≠ 0) (eKAs : KAs = exp (e1 * be) / g1)
    (eKBs : KBs = exp ((-ww) * be) / h1) (exLs : xLs = (KAs - 1) / (KAs - KBs)) :
    1 - KBs * xLs = KAs * (1 - xLs) := by
  subst exLs eKBs eKAs
  grind

/-- For ww = e1, the derivative of the crystal's B fraction with respect to y, multiplied by (H y² − G)², equals −H (y² − 2 G y + G/H). -/
theorem solidus_derivative_equal_energies (y G H : ℝ) (hy : 0 < y) (hG : 0 < G) (hH : 0 < H) (hne : H * y ^ 2 - G ≠ 0) :
    deriv (fun y ↦ (y - G) / (H * y ^ 2 - G)) y * (H * y ^ 2 - G) ^ 2 = (-H) * (y ^ 2 - 2 * G * y + G / H) := by
  have hder : HasDerivAt (fun y ↦ (y - G) / (H * y ^ 2 - G)) _ y :=
    ((hasDerivAt_id' _).sub_const G).fun_div ((((hasDerivAt_id' _).fun_pow 2).const_mul H).sub_const G) hne
  rw [hder.deriv]
  field_simp
  ring

/-- For ww = e1, the derivative of the liquid's B fraction with respect to y, multiplied by (H y² − G)², equals G H (H y² − 2 y + G). -/
theorem liquidus_derivative_equal_energies (y G H : ℝ) (hy : 0 < y) (hG : 0 < G) (hH : 0 < H) (hne : H * y ^ 2 - G ≠ 0) :
    deriv (fun y ↦ H * y * (y - G) / (H * y ^ 2 - G)) y * (H * y ^ 2 - G) ^ 2 = G * H * (H * y ^ 2 - 2 * y + G) := by
  have hder : HasDerivAt (fun y ↦ H * y * (y - G) / (H * y ^ 2 - G)) _ y :=
    (((hasDerivAt_id' _).const_mul H).fun_mul ((hasDerivAt_id' _).sub_const G)).fun_div ((((hasDerivAt_id' _).fun_pow 2).const_mul H).sub_const G) hne
  rw [hder.deriv]
  field_simp
  ring

/-- The factor H y² − 2 y + G from the derivative of the liquidus equals H (y − 1/H)² + G − 1/H. -/
theorem liquidus_derivative_factor_complete_square (y G H : ℝ) (hy : 0 < y) (hG : 0 < G) (hH : 0 < H) :
    H * y ^ 2 - 2 * y + G = H * (y - 1 / H) ^ 2 + G - 1 / H := by
  field_simp
  ring

end SolidusAndLiquidusOfABinary
